import Mathlib

/-!
# Error propagation for the scattering phase and efficiency of a point-contact charge sensor

A point contact at bias V senses which of two charge states a double dot occupies. Premises: one channel conducts at zero temperature, its amplitudes are energy-independent, the dot does not tunnel, and sensor scattering causes the whole dephasing rate Γ. Electrons arrive at rate ν = eV/h.

In the theorems, x is the transmission probability averaged over the two charge states, d is the magnitude of its step between them, g = Γ/ν, and log is the natural logarithm.

At weak coupling, g = d²/(8x(1−x)) + x(1−x)φ²/2, where φ is the change in the relative transmission–reflection phase between the states. Hence φ² = 2g/(x(1−x)) − d²/(4x²(1−x)²). The efficiency, the quantum-limited dephasing rate (φ = 0) divided by Γ, is η = d²/(8x(1−x)g). The theorems compute two partial derivatives used to propagate measurement errors to φ and η.
-/

open Real

namespace ErrorPropagationForTheScatteringPhase

/-- At fixed mean transmission x and transmission step d, the derivative of the weak-coupling expression for φ² with respect to the dephasing per incident electron g is 2/(x(1−x)). -/
theorem deriv_phase_squared_wrt_dephasing_per_electron (x d g : ℝ) (hx : 0 < x) (hd : 0 < d) (hg : 0 < g) (hne : x * (1 - x) ≠ 0)
    (hne1 : 4 * x ^ 2 * (1 - x) ^ 2 ≠ 0) :
    deriv (fun g ↦ 2 * g / (x * (1 - x)) - d ^ 2 / (4 * x ^ 2 * (1 - x) ^ 2)) g = 2 / (x * (1 - x)) := by
  have hder : HasDerivAt (fun g ↦ 2 * g / (x * (1 - x)) - d ^ 2 / (4 * x ^ 2 * (1 - x) ^ 2)) _ g :=
    (((hasDerivAt_id' _).const_mul 2).div_const (x * (1 - x))).sub_const (d ^ 2 / (4 * x ^ 2 * (1 - x) ^ 2))
  rw [hder.deriv]
  ring

/-- At fixed transmission step d and dephasing per incident electron g, the derivative of the logarithm of the efficiency η = d²/(8x(1−x)g) with respect to the mean transmission x is −(1−2x)/(x(1−x)). -/
theorem deriv_log_efficiency_wrt_mean_transmission (x d g : ℝ) (hx : 0 < x) (hd : 0 < d) (hg : 0 < g) (hne : 8 * x * (1 - x) * g ≠ 0)
    (hne1 : x * (1 - x) ≠ 0) :
    deriv (fun x ↦ log (d ^ 2 / (8 * x * (1 - x) * g))) x = (-(1 - 2 * x)) / (x * (1 - x)) := by
  have hder : HasDerivAt (fun x ↦ log (d ^ 2 / (8 * x * (1 - x) * g))) _ x :=
    ((hasDerivAt_const _ (d ^ 2)).fun_div ((((hasDerivAt_id' _).const_mul 8).fun_mul ((hasDerivAt_id' _).const_sub 1)).mul_const g) hne).log (by positivity)
  rw [hder.deriv]
  field_simp
  ring

end ErrorPropagationForTheScatteringPhase
